import Mathlib

/-!
# Equal TE and TM sensitivity to fill factor in a subwavelength line grating

Parallel lines of refractive index u alternate with gaps of index v < u, at a pitch far below the wavelength. Both media are lossless, isotropic and nonmagnetic, and light travels along the layer normal. The fill factor f is linewidth divided by pitch. In the static model, the electric field is uniform within each line and each gap, pointing along the lines (TE) or across them (TM).

With dS = u² − v² and QS = u² − f·dS, the theorems take these model results as given: the effective permittivities are teS = v² + f·dS for TE and tmS = u²v²/QS for TM. The TM field divided by its period average is v²/QS in the line and u²/QS in the gap. Sensitivity means the derivative of an effective permittivity with respect to f. The crossover fill is fS = u/(u + v).
-/

open Real

namespace EqualTeAndTmSensitivityTo

/-- The derivative of the TE permittivity with respect to the fill factor is the permittivity contrast dS = u² − v². -/
theorem te_sensitivity_eq_permittivity_contrast (u v f dS : ℝ) (hu : 0 < u) (hv : 0 < v) (hf : 0 < f) (edS : dS = u ^ 2 - v ^ 2) :
    deriv (fun f ↦ v ^ 2 + f * (u ^ 2 - v ^ 2)) f = dS := by
  subst edS
  have hder : HasDerivAt (fun f ↦ v ^ 2 + f * (u ^ 2 - v ^ 2)) _ f :=
    ((hasDerivAt_id' _).mul_const (u ^ 2 - v ^ 2)).const_add (v ^ 2)
  rw [hder.deriv]
  ring

/-- The derivative of the TM permittivity with respect to the fill factor is u²v²·dS/QS². -/
theorem tm_sensitivity_formula (u v f dS QS : ℝ) (hu : 0 < u) (hv : 0 < v) (hf : 0 < f)
    (hne : u ^ 2 - f * (u ^ 2 - v ^ 2) ≠ 0) (hne1 : QS ^ 2 ≠ 0) (edS : dS = u ^ 2 - v ^ 2)
    (eQS : QS = u ^ 2 - f * dS) :
    deriv (fun f ↦ u ^ 2 * v ^ 2 / (u ^ 2 - f * (u ^ 2 - v ^ 2))) f = u ^ 2 * v ^ 2 * dS / QS ^ 2 := by
  subst eQS edS
  have hder : HasDerivAt (fun f ↦ u ^ 2 * v ^ 2 / (u ^ 2 - f * (u ^ 2 - v ^ 2))) _ f :=
    (hasDerivAt_const _ (u ^ 2 * v ^ 2)).fun_div (((hasDerivAt_id' _).mul_const (u ^ 2 - v ^ 2)).const_sub (u ^ 2)) hne
  rw [hder.deriv]
  ring

/-- At the fill fS = u/(u + v), the denominator of the TM permittivity equals the product of the indices, uv. -/
theorem tm_denominator_at_crossover (u v fS : ℝ) (hu : 0 < u) (hv : 0 < v) (efS : fS = u / (u + v)) :
    u ^ 2 - fS * (u ^ 2 - v ^ 2) = u * v := by
  subst efS
  field_simp
  ring

/-- At the fill fS = u/(u + v), the derivative of the TM permittivity with respect to the fill factor equals dS, the TE sensitivity. -/
theorem tm_sensitivity_eq_te_sensitivity_at_crossover (u v dS fS : ℝ) (hu : 0 < u) (hv : 0 < v) (hne : u ^ 2 - fS * (u ^ 2 - v ^ 2) ≠ 0)
    (edS : dS = u ^ 2 - v ^ 2) (efS : fS = u / (u + v)) :
    deriv (fun f ↦ u ^ 2 * v ^ 2 / (u ^ 2 - f * (u ^ 2 - v ^ 2))) fS = dS := by
  subst efS edS
  have hder : HasDerivAt (fun f ↦ u ^ 2 * v ^ 2 / (u ^ 2 - f * (u ^ 2 - v ^ 2))) _ (u / (u + v)) :=
    (hasDerivAt_const _ (u ^ 2 * v ^ 2)).fun_div (((hasDerivAt_id' _).mul_const (u ^ 2 - v ^ 2)).const_sub (u ^ 2)) (by positivity)
  rw [hder.deriv]
  grind

/-- At the crossover fill, the ratio of the TM electric field in the line to the mean field is v/u. -/
theorem tm_line_field_ratio_at_crossover (u v fS : ℝ) (hu : 0 < u) (hv : 0 < v) (hne : u ^ 2 - fS * (u ^ 2 - v ^ 2) ≠ 0)
    (efS : fS = u / (u + v)) :
    v ^ 2 / (u ^ 2 - fS * (u ^ 2 - v ^ 2)) = v / u := by
  subst efS
  grind

/-- At the crossover fill, the ratio of the TM electric field in the gap to the mean field is u/v. -/
theorem tm_gap_field_ratio_at_crossover (u v fS : ℝ) (hu : 0 < u) (hv : 0 < v) (hne : u ^ 2 - fS * (u ^ 2 - v ^ 2) ≠ 0)
    (efS : fS = u / (u + v)) :
    u ^ 2 / (u ^ 2 - fS * (u ^ 2 - v ^ 2)) = u / v := by
  subst efS
  grind

/-- The TE permittivity minus the TM permittivity equals f(1 − f)·dS²/QS. -/
theorem te_minus_tm_permittivity (u v f dS QS teS tmS : ℝ) (hu : 0 < u) (hv : 0 < v) (hf : 0 < f) (hne : QS ≠ 0)
    (edS : dS = u ^ 2 - v ^ 2) (eQS : QS = u ^ 2 - f * dS) (eteS : teS = v ^ 2 + f * dS)
    (etmS : tmS = u ^ 2 * v ^ 2 / QS) :
    teS - tmS = f * (1 - f) * dS ^ 2 / QS := by
  subst etmS eteS eQS edS
  field_simp
  ring

/-- At the crossover fill, the TM permittivity equals uv. -/
theorem tm_permittivity_at_crossover (u v fS : ℝ) (hu : 0 < u) (hv : 0 < v) (hne : u ^ 2 - fS * (u ^ 2 - v ^ 2) ≠ 0)
    (efS : fS = u / (u + v)) :
    u ^ 2 * v ^ 2 / (u ^ 2 - fS * (u ^ 2 - v ^ 2)) = u * v := by
  subst efS
  grind

/-- At the crossover fill, the TE permittivity equals u² − uv + v². -/
theorem te_permittivity_at_crossover (u v fS : ℝ) (hu : 0 < u) (hv : 0 < v) (efS : fS = u / (u + v)) :
    v ^ 2 + fS * (u ^ 2 - v ^ 2) = u ^ 2 - u * v + v ^ 2 := by
  subst efS
  field_simp
  ring

/-- At the crossover fill, the TE permittivity minus the TM permittivity equals (u − v)². -/
theorem te_minus_tm_permittivity_at_crossover (u v fS : ℝ) (hu : 0 < u) (hv : 0 < v) (hne : u ^ 2 - fS * (u ^ 2 - v ^ 2) ≠ 0)
    (efS : fS = u / (u + v)) :
    v ^ 2 + fS * (u ^ 2 - v ^ 2) - u ^ 2 * v ^ 2 / (u ^ 2 - fS * (u ^ 2 - v ^ 2)) = (u - v) ^ 2 := by
  subst efS
  grind

/-- The expression u²v²·teS/QS³, which stands for the squared ratio of the TM to the TE slope of the effective index with respect to f, equals v⁴/u⁴ at f = 0. -/
theorem squared_index_slope_ratio_at_zero_fill (u v : ℝ) (hu : 0 < u) (hv : 0 < v) (hne : (u ^ 2 - 0 * (u ^ 2 - v ^ 2)) ^ 3 ≠ 0) :
    u ^ 2 * v ^ 2 * (v ^ 2 + 0 * (u ^ 2 - v ^ 2)) / (u ^ 2 - 0 * (u ^ 2 - v ^ 2)) ^ 3 = v ^ 4 / u ^ 4 := by
  field_simp
  ring

/-- The TE permittivity satisfies f(u² − teS) = (1 − f)(teS − v²), the zero-pitch form of the matching condition for the fundamental TE mode. -/
theorem te_permittivity_satisfies_zero_pitch_mode_condition (u v f dS teS : ℝ) (hu : 0 < u) (hv : 0 < v) (hf : 0 < f) (edS : dS = u ^ 2 - v ^ 2)
    (eteS : teS = v ^ 2 + f * dS) :
    f * (u ^ 2 - teS) = (1 - f) * (teS - v ^ 2) := by
  subst eteS edS
  ring

end EqualTeAndTmSensitivityTo
